import Mathlib

/-!
# Space-charge waist of a converging laminar electron beam

A steady, round, paraxial electron beam of current I and accelerating voltage V drifts under its own fields. It enters uniform and laminar, with edge radius r1 and edge slope −w. All electrons (charge −e, mass m) have constant axial speed v and Lorentz factor γ = 1 + en, where en = eV/(mc²) is the kinetic energy divided by the rest energy.

The edge radius x obeys the envelope equation x″ = Ks/x, where primes denote derivatives with respect to axial distance and Ks = eI/(2πε₀mv³γ³) is the dimensionless generalised perveance, proportional to I at fixed voltage. The first integral is x′² = w² + 2·Ks·log(x/r1), with log the natural logarithm, and the waist radius is r1·exp(−w²/(2·Ks)). These expressions are taken as given; the theorems check algebra and calculus steps concerning them, for positive x, Ks, w, r1 and en.
-/

open Real

namespace SpaceChargeWaistOfAConverging

/-- Half the derivative of the squared edge slope w² + 2·Ks·log(x/r1) with respect to the beam radius x equals Ks/x, the right-hand side of the envelope equation. -/
theorem half_radial_derivative_of_squared_slope_eq_perveance_div_radius (x Ks w r1 : ℝ) (hx : 0 < x) (hKs : 0 < Ks) (hw : 0 < w) (hr1 : 0 < r1) :
    deriv (fun x ↦ w ^ 2 + 2 * Ks * log (x / r1)) x / 2 = Ks / x := by
  have hder : HasDerivAt (fun x ↦ w ^ 2 + 2 * Ks * log (x / r1)) _ x :=
    ((((hasDerivAt_id' _).div_const r1).log (by positivity)).const_mul (2 * Ks)).const_add (w ^ 2)
  rw [hder.deriv]
  field_simp

/-- For the Lorentz factor γ = 1 + en, the quantity γ² − 1 equals 2·en·(1 + en/2). -/
theorem lorentz_factor_sq_sub_one_in_terms_of_kinetic_energy (en : ℝ) (hen : 0 < en) :
    (1 + en) ^ 2 - 1 = 2 * en * (1 + en / 2) := by
  ring

/-- At fixed entrance radius and slope, Ks times the derivative with respect to Ks of the logarithm of the waist radius r1·exp(−w²/(2·Ks)) equals w²/(2·Ks). -/
theorem logarithmic_sensitivity_of_waist_radius_to_perveance (Ks w r1 : ℝ) (hKs : 0 < Ks) (hw : 0 < w) (hr1 : 0 < r1) :
    Ks * deriv (fun Ks ↦ log (r1 * exp ((-w ^ 2) / (2 * Ks)))) Ks = w ^ 2 / (2 * Ks) := by
  have hder : HasDerivAt (fun Ks ↦ log (r1 * exp ((-w ^ 2) / (2 * Ks)))) _ Ks :=
    (((hasDerivAt_const _ (-w ^ 2)).fun_div ((hasDerivAt_id' _).const_mul 2) (by positivity)).exp.const_mul r1).log (by positivity)
  rw [hder.deriv]
  field_simp
  ring

end SpaceChargeWaistOfAConverging
